import Mathlib

/-!
# Magnon spin Seebeck effect in a film with a leaky Pt contact

A magnetic film of thickness t has a spin-blocking surface at z = 0 and Pt at z = t. In steady linear response, the excess magnon density n and the magnon current j towards Pt obey j = J₀ − D dn/dz and dj/dz = −n/τ, with constant thermal drive J₀, diffusion coefficient D and relaxation time τ. The diffusion length is Lₘ = √(Dτ). The boundary conditions are j(0) = 0 and j(t) = v n(t), with v the contact's transfer velocity. The weak-coupling approximation solves for n using j(t) = 0 instead.

In the theorems, u = z/Lₘ, x = t/Lₘ and r = vLₘ/D. Densities are in units of J₀Lₘ/D, so j/J₀ = 1 − dn/du. The weak-coupling profile is sinh(u − x/2)/cosh(x/2). The leaky-contact profile is sinh u + a cosh u, with a = (1 − cosh x − r sinh x)/(sinh x + r cosh x).
-/

open Real

namespace MagnonSpinSeebeckEffectInA

/-- The weak-coupling density profile has slope 1 at u = 0, so the magnon current vanishes at the blocking surface. -/
theorem weak_coupling_current_vanishes_at_blocking_surface (x : ℝ) (hx : 0 < x) :
    deriv (fun u ↦ sinh (u - x / 2) / cosh (x / 2)) 0 = 1 := by
  have hder : HasDerivAt (fun u ↦ sinh (u - x / 2) / cosh (x / 2)) _ 0 :=
    ((hasDerivAt_id' _).sub_const (x / 2)).sinh.div_const (cosh (x / 2))
  rw [hder.deriv]
  simp only [Real.sinh_eq, Real.cosh_eq, Real.tanh_eq_sinh_div_cosh]
  field_simp
  ring

/-- The weak-coupling density profile has slope 1 at u = x, so the magnon current in the film vanishes at the Pt interface. -/
theorem weak_coupling_current_vanishes_at_pt_interface (x : ℝ) (hx : 0 < x) :
    deriv (fun u ↦ sinh (u - x / 2) / cosh (x / 2)) x = 1 := by
  have hder : HasDerivAt (fun u ↦ sinh (u - x / 2) / cosh (x / 2)) _ x :=
    ((hasDerivAt_id' _).sub_const (x / 2)).sinh.div_const (cosh (x / 2))
  rw [hder.deriv]
  field_simp
  ring

/-- At the Pt interface, the weak-coupling excess magnon density is tanh(x/2) in units of J₀Lₘ/D. -/
theorem weak_coupling_interface_density_eq_tanh (x : ℝ) (hx : 0 < x) :
    sinh (x - x / 2) / cosh (x / 2) = tanh (x / 2) := by
  simp only [Real.sinh_eq, Real.cosh_eq, Real.tanh_eq_sinh_div_cosh]
  field_simp
  ring

/-- The leaky-contact density profile has slope 1 at u = 0, so the magnon current vanishes at the blocking surface. -/
theorem leaky_contact_current_vanishes_at_blocking_surface (x r : ℝ) (hx : 0 < x) (hr : 0 < r) :
    deriv (fun u ↦ sinh u + (1 - cosh x - r * sinh x) / (sinh x + r * cosh x) * cosh u) 0 = 1 := by
  have hder : HasDerivAt (fun u ↦ sinh u + (1 - cosh x - r * sinh x) / (sinh x + r * cosh x) * cosh u) _ 0 :=
    (hasDerivAt_id' _).sinh.fun_add ((hasDerivAt_id' _).cosh.const_mul ((1 - cosh x - r * sinh x) / (sinh x + r * cosh x)))
  rw [hder.deriv]
  norm_num

/-- For the leaky-contact profile, the scaled current 1 − dn/du at u = x equals r times the scaled density there. This is the boundary condition j(t) = v n(t). -/
theorem leaky_contact_profile_satisfies_pt_boundary_condition (x r : ℝ) (hx : 0 < x) (hr : 0 < r) :
    1 - deriv (fun u ↦ sinh u + (1 - cosh x - r * sinh x) / (sinh x + r * cosh x) * cosh u) x = r * (sinh x + (1 - cosh x - r * sinh x) / (sinh x + r * cosh x) * cosh x) := by
  have hder : HasDerivAt (fun u ↦ sinh u + (1 - cosh x - r * sinh x) / (sinh x + r * cosh x) * cosh u) _ x :=
    (hasDerivAt_id' _).sinh.fun_add ((hasDerivAt_id' _).cosh.const_mul ((1 - cosh x - r * sinh x) / (sinh x + r * cosh x)))
  rw [hder.deriv]
  field_simp
  ring

/-- The factor 1/(1 + r coth x), which multiplies the weak-coupling injected current when the contact is leaky, has derivative −coth x with respect to the coupling r at r = 0. -/
theorem reduction_factor_slope_at_zero_coupling (x : ℝ) (hx : 0 < x) (hne : 1 + 0 / tanh x ≠ 0) :
    deriv (fun r ↦ 1 / (1 + r / tanh x)) 0 = (-1) / tanh x := by
  have hder : HasDerivAt (fun r ↦ 1 / (1 + r / tanh x)) _ 0 :=
    (hasDerivAt_const _ 1).fun_div (((hasDerivAt_id' _).div_const (tanh x)).const_add 1) (by positivity)
  rw [hder.deriv]
  ring

end MagnonSpinSeebeckEffectInA
